import Mathlib

/-!
# Space-charge-limited current in a layer with electron traps

Electrons injected at one face of a layer of thickness w drift to the other and fill traps of a single level. Capture balances emission, diffusion is neglected, and the field vanishes at the injector.

qq is the elementary charge, ee the permittivity, mm the mobility, nn the equilibrium free-electron density. dd is the density of traps empty at equilibrium, but in occupied_trap_excess the density of all traps. b is the equilibrium ratio of empty to occupied traps. With n the local free-electron density, u = nn/n and s = dd/n.

h is the excess electron density, free and trapped, over that of the neutral layer, divided by dd. k1 and k2 stand for the integrals of 1/h and u/h over u from 0 to its value at the collector. js is the current density, vv the applied voltage, vts the trap-filled voltage.
-/

open Real

namespace SpaceChargeLimitedCurrentInA

/-- The density of occupied traps, dd/(1 + b·u), minus its equilibrium value dd/(1 + b) equals the equilibrium density of empty traps, b·dd/(1 + b), times (1 − u)/(1 + b·u). -/
theorem occupied_trap_excess (dd b u : ℝ) (hdd : 0 < dd) (hb : 0 < b) (hu : 0 < u) :
    dd / (1 + b * u) - dd / (1 + b) = b * dd / (1 + b) * (1 - u) / (1 + b * u) := by
  field_simp
  ring

/-- The voltage ee·js²·k2/(qq³·mm²·nn²·dd) across the layer, divided by the trap-filled voltage, is 2·k2/k1². -/
theorem voltage_over_trap_filled_voltage (w qq dd ee mm nn k1 k2 js vts : ℝ) (hw : 0 < w) (hqq : 0 < qq) (hdd : 0 < dd)
    (hee : 0 < ee) (hmm : 0 < mm) (hnn : 0 < nn) (hk1 : 0 < k1) (hk2 : 0 < k2)
    (ejs : js = qq ^ 2 * mm * nn * dd * w / (ee * k1))
    (evts : vts = qq * dd * w ^ 2 / (2 * ee)) :
    ee * js ^ 2 * k2 / (qq ^ 3 * mm ^ 2 * nn ^ 2 * dd) / vts = 2 * k2 / k1 ^ 2 := by
  subst evts ejs
  field_simp

/-- The current density, divided by the one that Ohm's law with the equilibrium free-electron density gives at the trap-filled voltage, is 2/k1. -/
theorem current_over_ohmic_current (w qq dd ee mm nn k1 js vts : ℝ) (hw : 0 < w) (hqq : 0 < qq) (hdd : 0 < dd)
    (hee : 0 < ee) (hmm : 0 < mm) (hnn : 0 < nn) (hk1 : 0 < k1)
    (ejs : js = qq ^ 2 * mm * nn * dd * w / (ee * k1))
    (evts : vts = qq * dd * w ^ 2 / (2 * ee)) :
    js / (qq * mm * nn * vts / w) = 2 / k1 := by
  subst evts ejs
  field_simp

/-- The derivative of −(1 + b)·ln(1 − u) − b·u with respect to u is (1 + b·u)/(1 − u), which is 1/h when the free electrons' share of the excess charge is neglected. -/
theorem deriv_k1_trapped_charge_only (b u : ℝ) (hb : 0 < b) (hu : 0 < u) (hne : 1 - u ≠ 0) :
    deriv (fun u ↦ (-(1 + b)) * log (1 - u) - b * u) u = (1 + b * u) / (1 - u) := by
  have hder : HasDerivAt (fun u ↦ (-(1 + b)) * log (1 - u) - b * u) _ u :=
    ((((hasDerivAt_id' _).const_sub 1).log hne).const_mul (-(1 + b))).fun_sub ((hasDerivAt_id' _).const_mul b)
  rw [hder.deriv]
  field_simp
  ring

/-- The derivative of −(1 + b)·ln(1 − u) − (1 + b)·u − b·u²/2 with respect to u is u·(1 + b·u)/(1 − u), which is u/h when the free electrons' share of the excess charge is neglected. -/
theorem deriv_k2_trapped_charge_only (b u : ℝ) (hb : 0 < b) (hu : 0 < u) (hne : 1 - u ≠ 0) :
    deriv (fun u ↦ (-(1 + b)) * log (1 - u) - (1 + b) * u - b * u ^ 2 / 2) u = u * (1 + b * u) / (1 - u) := by
  have hder : HasDerivAt (fun u ↦ (-(1 + b)) * log (1 - u) - (1 + b) * u - b * u ^ 2 / 2) _ u :=
    (((((hasDerivAt_id' _).const_sub 1).log hne).const_mul (-(1 + b))).fun_sub ((hasDerivAt_id' _).const_mul (1 + b))).fun_sub ((((hasDerivAt_id' _).fun_pow 2).const_mul b).div_const 2)
  rw [hder.deriv]
  field_simp
  ring

/-- The derivative of s − ln(1 + s) with respect to s is s/(1 + s), which is the ratio of dd to the sum of dd and the free-electron density dd/s. -/
theorem deriv_sub_log_one_add (s : ℝ) (hs : 0 < s) :
    deriv (fun s ↦ s - log (1 + s)) s = s / (1 + s) := by
  have hder : HasDerivAt (fun s ↦ s - log (1 + s)) _ s :=
    (hasDerivAt_id' _).fun_sub (((hasDerivAt_id' _).const_add 1).log (by positivity))
  rw [hder.deriv]
  field_simp
  ring

/-- The current density (9/16)·(qq·mm·dd·vts/w)·(vv/vts)² equals the Mott–Gurney expression 9·ee·mm·vv²/(8·w³), which does not contain the trap density. -/
theorem high_voltage_current_eq_mott_gurney (w qq dd ee mm vv vts : ℝ) (hw : 0 < w) (hqq : 0 < qq) (hdd : 0 < dd) (hee : 0 < ee)
    (hmm : 0 < mm) (hvv : 0 < vv) (evts : vts = qq * dd * w ^ 2 / (2 * ee)) :
    9 / 16 * (qq * mm * dd * vts / w) * (vv / vts) ^ 2 = 9 * ee * mm * vv ^ 2 / (8 * w ^ 3) := by
  subst evts
  field_simp
  ring

end SpaceChargeLimitedCurrentInA
